import Mathlib

/-!
# Steady electron flow through a trap between two electrodes

An electron crosses an insulating film in two elastic steps: from electrode 1 into a trap state, and from the trap into electrode 2. The trap state holds at most one electron. p1 and p2 are the Fermi occupations of electrodes 1 and 2 at the trap energy. t1 and t2 are the exchange times of the trap with the two electrodes: 1/t1 is the rate at which a filled trap empties into electrode 1 when all states there are empty, and 1/t2 is the same for electrode 2. p is the probability that the trap is filled. Its steady-state value, p = (t2·p1 + t1·p2)/(t1 + t2), is a premise. The net electron flow from electrode 1 into the trap is (p1 − p)/t1, and that from the trap into electrode 2 is (p − p2)/t2.
-/

open Real

namespace SteadyElectronFlowThroughATrap

/-- At the steady-state occupancy, the net electron flow from electrode 1 into the trap equals the difference of the electrode occupations, p1 − p2, divided by the sum of the two exchange times. -/
theorem net_flow_from_electrode_one_into_trap (p1 p2 t1 t2 p : ℝ) (hp1 : 0 < p1) (hp2 : 0 < p2) (ht1 : 0 < t1) (ht2 : 0 < t2)
    (ep : p = (t2 * p1 + t1 * p2) / (t1 + t2)) :
    (p1 - p) / t1 = (p1 - p2) / (t1 + t2) := by
  subst ep
  field_simp
  ring

/-- At the steady-state occupancy, the net electron flow from the trap into electrode 2 equals the difference of the electrode occupations, p1 − p2, divided by the sum of the two exchange times. -/
theorem net_flow_from_trap_into_electrode_two (p1 p2 t1 t2 p : ℝ) (hp1 : 0 < p1) (hp2 : 0 < p2) (ht1 : 0 < t1) (ht2 : 0 < t2)
    (ep : p = (t2 * p1 + t1 * p2) / (t1 + t2)) :
    (p - p2) / t2 = (p1 - p2) / (t1 + t2) := by
  subst ep
  field_simp
  ring

end SteadyElectronFlowThroughATrap
